import Mathlib

/-!
# Identities for reversible diffusion-influenced binding A + B ⇌ C on a lattice

One static A is surrounded by B particles hopping independently on a lattice. While A is free, each B on the contact site binds at rate av; the complex C dissociates at rate kv, releasing its B there. At equilibrium, the numbers of free B per site are independent Poisson variables of mean rv.

The state of A is nb (1 bound, 0 free), and ea counts free B at contact; the theorems allow any real values for both. Kv = av/kv is the binding constant, thv = Kv·rv/(1 + Kv·rv) the equilibrium binding probability, and lv = kv + av·rv the mass-action relaxation rate. Further, bv = av·(1 − thv) and psiv = ea·(ea − 1) − 2·rv·ea + rv². Hv stands for the Laplace transform of a non-reacting B's squared return probability and enters only as a positive number.
-/

open Real

namespace IdentitiesForReversibleDiffusionInfluencedBinding

/-- The net dissociation rate kv·nb − av·(1 − nb)·ea equals lv times the fluctuation nb − thv, minus bv times the fluctuation ea − rv, plus av times the product of the two fluctuations, with no constant term. -/
theorem net_dissociation_rate_in_fluctuations (kv av rv nb ea Kv thv bv lv : ℝ) (hkv : 0 < kv) (hav : 0 < av) (hrv : 0 < rv)
    (eKv : Kv = av / kv) (ethv : thv = Kv * rv / (1 + Kv * rv)) (ebv : bv = av * (1 - thv))
    (elv : lv = kv + av * rv) :
    kv * nb - av * (1 - nb) * ea = lv * (nb - thv) - bv * (ea - rv) + av * (nb - thv) * (ea - rv) := by
  subst elv ebv ethv eKv
  field_simp
  ring

/-- The product of the fluctuations nb − thv and ea − rv equals (1 − thv)·(Y + Kv·X), where Y = nb·(ea − rv) − Kv·(1 − nb)·ea·(ea − rv − 1) and X = (1 − nb)·psiv. -/
theorem fluctuation_product_split (kv av rv nb ea Kv psiv thv : ℝ) (hkv : 0 < kv) (hav : 0 < av) (hrv : 0 < rv)
    (eKv : Kv = av / kv) (epsiv : psiv = ea * (ea - 1) - 2 * rv * ea + rv ^ 2)
    (ethv : thv = Kv * rv / (1 + Kv * rv)) :
    (nb - thv) * (ea - rv) = (1 - thv) * (nb * (ea - rv) - Kv * (1 - nb) * ea * (ea - rv - 1) + Kv * (1 - nb) * psiv) := by
  subst ethv epsiv eKv
  field_simp
  ring

/-- The reaction term (1 − thv)²·thv·rv/kv and the hopping term 2·(1 − thv)³·Kv²·rv²·Hv add up to thv²·(1 − thv)·(1/av + 2·Hv). -/
theorem sum_of_reaction_and_hopping_terms (kv av rv Hv Kv thv : ℝ) (hkv : 0 < kv) (hav : 0 < av) (hrv : 0 < rv) (hHv : 0 < Hv)
    (eKv : Kv = av / kv) (ethv : thv = Kv * rv / (1 + Kv * rv)) :
    (1 - thv) ^ 2 * thv * rv / kv + 2 * (1 - thv) ^ 3 * Kv ^ 2 * rv ^ 2 * Hv = thv ^ 2 * (1 - thv) * (1 / av + 2 * Hv) := by
  subst ethv eKv
  field_simp
  ring

/-- The ratio of bv = av·(1 − thv) to the mass-action relaxation rate lv equals Kv/(1 + Kv·rv)². -/
theorem rate_ratio_in_terms_of_binding_constant (kv av rv Kv thv bv lv : ℝ) (hkv : 0 < kv) (hav : 0 < av) (hrv : 0 < rv)
    (eKv : Kv = av / kv) (ethv : thv = Kv * rv / (1 + Kv * rv)) (ebv : bv = av * (1 - thv))
    (elv : lv = kv + av * rv) :
    bv / lv = Kv / (1 + Kv * rv) ^ 2 := by
  subst elv ebv ethv eKv
  field_simp
  ring

/-- The equilibrium probability 1 − thv that A is free, multiplied by the derivative of the binding isotherm Kv·rv/(1 + Kv·rv) with respect to the mean site occupation rv, equals Kv/(1 + Kv·rv)³. -/
theorem free_probability_times_isotherm_slope (kv av rv Kv thv : ℝ) (hkv : 0 < kv) (hav : 0 < av) (hrv : 0 < rv) (eKv : Kv = av / kv)
    (ethv : thv = Kv * rv / (1 + Kv * rv)) :
    (1 - thv) * deriv (fun rv ↦ av / kv * rv / (1 + av / kv * rv)) rv = Kv / (1 + Kv * rv) ^ 3 := by
  subst ethv eKv
  have hder : HasDerivAt (fun rv ↦ av / kv * rv / (1 + av / kv * rv)) _ rv :=
    ((hasDerivAt_id' _).const_mul (av / kv)).fun_div (((hasDerivAt_id' _).const_mul (av / kv)).const_add 1) (by positivity)
  rw [hder.deriv]
  field_simp
  ring

end IdentitiesForReversibleDiffusionInfluencedBinding
